import Mathlib

/-!
# Nonadiabatic coupling at an avoided crossing with linearly varying electronic coupling

Two real, orthonormal diabatic states, independent of the internuclear distance R, cross at R_c. With x = R − R_c, their energies differ by s·x, where s > 0, and their electronic coupling is Hₑ = a + H₁x, with a > 0 its value at the crossing. The nonadiabatic coupling of the adiabatic states is θ′, the derivative of the mixing angle with respect to R, taken here as given: θ′ = s·a/(s²x² + 4Hₑ²). The diagonal correction for reduced mass μ is U = (ħ²/2μ)θ′².

Define ww = 2a/s and the dimensionless slope e = 2H₁/s. Then θ′ = (ww/2)/(x² + (ww + e·x)²), called L1. For constant Hₑ (e = 0), θ′ and U are written θ₀′ and U₀, and ww is the half width at half maximum of θ₀′. Derivatives in the theorems are with respect to e at e = 0.
-/

open Real

namespace NonadiabaticCouplingAtAnAvoidedCrossing

/-- For constant electronic coupling a, the nonadiabatic coupling s·a/(s²x² + 4a²) equals the Lorentzian (ww/2)/(x² + ww²) with half width ww = 2a/s. -/
theorem constant_electronic_coupling_gives_lorentzian (x s a : ℝ) (hs : 0 < s) (ha : 0 < a) (hne : x ^ 2 + (2 * a / s) ^ 2 ≠ 0)
    (hne1 : s ^ 2 * x ^ 2 + 4 * a ^ 2 ≠ 0) :
    2 * a / s / 2 / (x ^ 2 + (2 * a / s) ^ 2) = s * a / (s ^ 2 * x ^ 2 + 4 * a ^ 2) := by
  field_simp
  ring

/-- For linear electronic coupling, the nonadiabatic coupling L1 = (ww/2)/(x² + (ww + e·x)²) is a Lorentzian of the same form, with centre at x = −e·ww/(1 + e²) and half width ww/(1 + e²). -/
theorem linear_electronic_coupling_gives_shifted_lorentzian (x e ww L1 : ℝ) (hww : 0 < ww) (hne : x ^ 2 + (ww + e * x) ^ 2 ≠ 0)
    (hne1 : (x + e * ww / (1 + e ^ 2)) ^ 2 + (ww / (1 + e ^ 2)) ^ 2 ≠ 0)
    (hne2 : 1 + e ^ 2 ≠ 0) (eL1 : L1 = ww / 2 / (x ^ 2 + (ww + e * x) ^ 2)) :
    L1 = ww / (1 + e ^ 2) / 2 / ((x + e * ww / (1 + e ^ 2)) ^ 2 + (ww / (1 + e ^ 2)) ^ 2) := by
  subst eL1
  grind

/-- At fixed x, the derivative of the ratio θ′/θ₀′ with respect to e at e = 0 is −2·ww·x/(x² + ww²). -/
theorem first_order_relative_change_of_nonadiabatic_coupling (x ww : ℝ) (hww : 0 < ww) (hne : ww / 2 / (x ^ 2 + ww ^ 2) ≠ 0)
    (hne1 : x ^ 2 + (ww + 0 * x) ^ 2 ≠ 0) (hne2 : x ^ 2 + ww ^ 2 ≠ 0) :
    deriv (fun e ↦ ww / 2 / (x ^ 2 + (ww + e * x) ^ 2) / (ww / 2 / (x ^ 2 + ww ^ 2))) 0 = (-2) * ww * x / (x ^ 2 + ww ^ 2) := by
  have hder : HasDerivAt (fun e ↦ ww / 2 / (x ^ 2 + (ww + e * x) ^ 2) / (ww / 2 / (x ^ 2 + ww ^ 2))) _ 0 :=
    ((hasDerivAt_const _ (ww / 2)).fun_div (((((hasDerivAt_id' _).mul_const x).const_add ww).fun_pow 2).const_add (x ^ 2)) (by positivity)).div_const (ww / 2 / (x ^ 2 + ww ^ 2))
  rw [hder.deriv]
  field_simp
  ring

/-- At x = −ww, the ratio U/U₀ = (θ′/θ₀′)² has derivative 2 with respect to e at e = 0. To first order, the diagonal correction there changes by the fraction 2e. -/
theorem diagonal_correction_relative_slope_at_minus_half_width (ww : ℝ) (hww : 0 < ww) (hne : ww / 2 / ((-ww) ^ 2 + ww ^ 2) ≠ 0)
    (hne1 : (-ww) ^ 2 + (ww + 0 * (-ww)) ^ 2 ≠ 0) (hne2 : (-ww) ^ 2 + ww ^ 2 ≠ 0) :
    deriv (fun e ↦ (ww / 2 / ((-ww) ^ 2 + (ww + e * (-ww)) ^ 2) / (ww / 2 / ((-ww) ^ 2 + ww ^ 2))) ^ 2) 0 = 2 := by
  have hder : HasDerivAt (fun e ↦ (ww / 2 / ((-ww) ^ 2 + (ww + e * (-ww)) ^ 2) / (ww / 2 / ((-ww) ^ 2 + ww ^ 2))) ^ 2) _ 0 :=
    (((hasDerivAt_const _ (ww / 2)).fun_div (((((hasDerivAt_id' _).mul_const (-ww)).const_add ww).fun_pow 2).const_add ((-ww) ^ 2)) (by positivity)).div_const (ww / 2 / ((-ww) ^ 2 + ww ^ 2))).fun_pow 2
  rw [hder.deriv]
  field_simp
  ring

/-- At x = ww, the ratio U/U₀ = (θ′/θ₀′)² has derivative −2 with respect to e at e = 0. To first order, the diagonal correction there changes by the fraction −2e. -/
theorem diagonal_correction_relative_slope_at_plus_half_width (ww : ℝ) (hww : 0 < ww) (hne : ww ^ 2 + (ww + 0 * ww) ^ 2 ≠ 0) :
    deriv (fun e ↦ (ww / 2 / (ww ^ 2 + (ww + e * ww) ^ 2) / (ww / 2 / (ww ^ 2 + ww ^ 2))) ^ 2) 0 = -2 := by
  have hder : HasDerivAt (fun e ↦ (ww / 2 / (ww ^ 2 + (ww + e * ww) ^ 2) / (ww / 2 / (ww ^ 2 + ww ^ 2))) ^ 2) _ 0 :=
    (((hasDerivAt_const _ (ww / 2)).fun_div (((((hasDerivAt_id' _).mul_const ww).const_add ww).fun_pow 2).const_add (ww ^ 2)) (by positivity)).div_const (ww / 2 / (ww ^ 2 + ww ^ 2))).fun_pow 2
  rw [hder.deriv]
  field_simp
  ring

end NonadiabaticCouplingAtAnAvoidedCrossing
